import Mathlib

/-!
# Accelerator coverage and the coverage gap in a copper deposition sweep

A copper electrode is swept out and back in potential in a bath containing a suppressor and the accelerator MPS (3-mercapto-1-propanesulfonate). The accelerator coverage θ is assumed to obey dθ/du = K·C·(1 − θ), where u is the time since the sweep began, K is the potential-independent uptake coefficient, and C is the constant accelerator concentration at the surface. No adsorbed accelerator is lost. The coverage is then 1 − exp(−K·C·u) for an initially clean surface, and 1 − (1 − th0)·exp(−K·C·u) for an initial coverage th0; the theorems take these expressions as given. The sweep passes a chosen potential at time ta on the way out and at time tb on the way back. In this model the current hysteresis at that potential is proportional to the coverage gap θ(tb) − θ(ta). All variables in the theorems are positive reals.
-/

open Real

namespace AcceleratorCoverageAndTheCoverageGap

/-- The coverage 1 − exp(−K·C·u) of an initially clean surface has derivative K·C·exp(−K·C·u) with respect to the time u. -/
theorem clean_surface_coverage_time_derivative (K C u : ℝ) (hK : 0 < K) (hC : 0 < C) (hu : 0 < u) :
    deriv (fun u ↦ 1 - exp ((-K) * C * u)) u = K * C * exp ((-K) * C * u) := by
  have hder : HasDerivAt (fun u ↦ 1 - exp ((-K) * C * u)) _ u :=
    ((hasDerivAt_id' _).const_mul ((-K) * C)).exp.const_sub 1
  rw [hder.deriv]
  ring

/-- With initial coverage th0, the coverage at time tb minus that at time ta equals (1 − th0) times the clean-surface gap exp(−K·C·ta) − exp(−K·C·tb). -/
theorem coverage_gap_with_initial_coverage (K C ta tb th0 : ℝ) (hK : 0 < K) (hC : 0 < C) (hta : 0 < ta) (htb : 0 < tb)
    (hth0 : 0 < th0) :
    1 - (1 - th0) * exp ((-K) * C * tb) - (1 - (1 - th0) * exp ((-K) * C * ta)) = (1 - th0) * (exp ((-K) * C * ta) - exp ((-K) * C * tb)) := by
  ring

end AcceleratorCoverageAndTheCoverageGap
